import Mathlib

/-!
# Temperature and growth-rate ripples on a lamp-heated wafer

A wafer of thickness d and constant thermal conductivity kap absorbs steady lamp light at its top face, z = d. Both grey faces radiate to cold surroundings. The absorbed power per unit area carries a small sinusoidal ripple along the wafer, with amplitude dq and wavenumber p. For the top and bottom face, ht and hb are the increase of radiated power per unit area and per kelvin.

A film grows at a rate proportional to exp(−Ea/(kb·T)), where Ea is the activation energy, kb the Boltzmann constant and T the absolute temperature without ripple; am is a relative change of this temperature. For a thin wafer with a fixed relative lamp ripple, the relative growth-rate ripple is proportional to T²/(T³ + aa). Here aa = kap·d·p²/(4εσ), with ε the sum of the two face emissivities and σ the Stefan–Boltzmann constant.
-/

open Real

namespace TemperatureAndGrowthRateRipplesOn

/-- For the given profile of the temperature ripple across the wafer, the ripple in the heat conducted down to the bottom face equals the ripple in the power radiated there, to first order in temperature. -/
theorem temperature_ripple_satisfies_bottom_face_condition (p kap d ht hb dq : ℝ) (hp : 0 < p) (hkap : 0 < kap) (hd : 0 < d) (hht : 0 < ht)
    (hhb : 0 < hb) (hdq : 0 < dq) :
    kap * deriv (fun z ↦ dq * (cosh (p * z) + hb / (kap * p) * sinh (p * z)) / ((kap * p + ht * hb / (kap * p)) * sinh (p * d) + (ht + hb) * cosh (p * d))) 0 = hb * (dq * (cosh (p * 0) + hb / (kap * p) * sinh (p * 0)) / ((kap * p + ht * hb / (kap * p)) * sinh (p * d) + (ht + hb) * cosh (p * d))) := by
  have hder : HasDerivAt (fun z ↦ dq * (cosh (p * z) + hb / (kap * p) * sinh (p * z)) / ((kap * p + ht * hb / (kap * p)) * sinh (p * d) + (ht + hb) * cosh (p * d))) _ 0 :=
    ((((hasDerivAt_id' _).const_mul p).cosh.fun_add (((hasDerivAt_id' _).const_mul p).sinh.const_mul (hb / (kap * p)))).const_mul dq).div_const ((kap * p + ht * hb / (kap * p)) * sinh (p * d) + (ht + hb) * cosh (p * d))
  rw [hder.deriv]
  simp only [Real.sinh_eq, Real.cosh_eq, Real.tanh_eq_sinh_div_cosh]
  field_simp
  ring

/-- For the same profile, the ripples in the heat conducted into the wafer at the top face and in the power radiated there add up to the ripple dq in the absorbed power, to first order in temperature. -/
theorem temperature_ripple_satisfies_top_face_condition (p kap d ht hb dq : ℝ) (hp : 0 < p) (hkap : 0 < kap) (hd : 0 < d) (hht : 0 < ht)
    (hhb : 0 < hb) (hdq : 0 < dq) :
    kap * deriv (fun z ↦ dq * (cosh (p * z) + hb / (kap * p) * sinh (p * z)) / ((kap * p + ht * hb / (kap * p)) * sinh (p * d) + (ht + hb) * cosh (p * d))) d + ht * (dq * (cosh (p * d) + hb / (kap * p) * sinh (p * d)) / ((kap * p + ht * hb / (kap * p)) * sinh (p * d) + (ht + hb) * cosh (p * d))) = dq := by
  have hder : HasDerivAt (fun z ↦ dq * (cosh (p * z) + hb / (kap * p) * sinh (p * z)) / ((kap * p + ht * hb / (kap * p)) * sinh (p * d) + (ht + hb) * cosh (p * d))) _ d :=
    ((((hasDerivAt_id' _).const_mul p).cosh.fun_add (((hasDerivAt_id' _).const_mul p).sinh.const_mul (hb / (kap * p)))).const_mul dq).div_const ((kap * p + ht * hb / (kap * p)) * sinh (p * d) + (ht + hb) * cosh (p * d))
  rw [hder.deriv]
  field_simp
  ring

/-- The derivative of the growth-rate exponent −Ea/(kb·T·(1 + am)) with respect to the relative temperature change am, taken at am = 0, is Ea/(kb·T). -/
theorem growth_exponent_deriv_relative_temperature (T Ea kb : ℝ) (hT : 0 < T) (hEa : 0 < Ea) (hkb : 0 < kb) (hne : kb * T * (1 + 0) ≠ 0) :
    deriv (fun am ↦ (-Ea) / (kb * T * (1 + am))) 0 = Ea / (kb * T) := by
  have hder : HasDerivAt (fun am ↦ (-Ea) / (kb * T * (1 + am))) _ 0 :=
    (hasDerivAt_const _ (-Ea)).fun_div (((hasDerivAt_id' _).const_add 1).const_mul (kb * T)) (by positivity)
  rw [hder.deriv]
  field_simp
  ring

/-- The logarithmic derivative of the temperature factor T²/(T³ + aa) of the growth-rate ripple with respect to ln T, at fixed aa, is 2 − 3T³/(T³ + aa). -/
theorem growth_ripple_log_deriv_temperature (T aa : ℝ) (hT : 0 < T) (haa : 0 < aa) :
    T * deriv (fun T ↦ log (T ^ 2 / (T ^ 3 + aa))) T = 2 - 3 * T ^ 3 / (T ^ 3 + aa) := by
  have hder : HasDerivAt (fun T ↦ log (T ^ 2 / (T ^ 3 + aa))) _ T :=
    (((hasDerivAt_id' _).fun_pow 2).fun_div (((hasDerivAt_id' _).fun_pow 3).add_const aa) (by positivity)).log (by positivity)
  rw [hder.deriv]
  field_simp
  ring

end TemperatureAndGrowthRateRipplesOn
